# Velocity elements in a non-orthogonal basis: the Peierls part and the intra-atomic part

Let $H$ be a Hermitian Hamiltonian matrix and $S$ an invertible Hermitian overlap matrix in a finite orbital basis. Let $c_m$ and $c_n$ be coefficient vectors with $Hc_m=E_mSc_m$ and $Hc_n=E_nSc_n$ for real energies $E_m$, $E_n$. Let $T$ be the diagonal matrix of the orbital centres, and let the position matrix be $X=TS+d$, where $d$ holds positions measured from those centres. With $\hbar=1$, the velocity matrix within the basis is $V=\mathrm i(HS^{-1}X-XS^{-1}H)$, and its matrix element is

$$c_m^H V c_n=c_m^H(H'-E_mS')c_n+\mathrm i(E_m-E_n)\,c_m^H d\,c_n ,$$

where $H'=\mathrm i(HT-TH)$ and $S'=\mathrm i(ST-TS)$. The first term is the Peierls part. The second is called the intra-atomic part, although $d$ can also connect orbitals on different atoms.

## Position and velocity as matrices

Take orbitals $\varphi_i$ with centres $t_i$ along one direction, and write $S_{ij}=\langle\varphi_i|\varphi_j\rangle$. Measuring the position $\hat x$ from the centre of the left orbital gives

$$X_{ij}=\langle\varphi_i|\hat x|\varphi_j\rangle=t_iS_{ij}+\langle\varphi_i|(\hat x-t_i)|\varphi_j\rangle=(TS+d)_{ij}.$$

The velocity operator is $\mathrm i[\hat H,\hat x]$. Inside the space spanned by the orbitals, the product of two operators needs the projector $\sum_{ij}|\varphi_i\rangle(S^{-1})_{ij}\langle\varphi_j|$ between them, so the velocity matrix is

$$V=\mathrm i\,(HS^{-1}X-XS^{-1}H).$$

## Commutators with the centres are phase derivatives

Attach Peierls phases to a matrix $A$ by setting $A_{ij}(k)=A_{ij}\,e^{\mathrm ik(t_j-t_i)}$. Then

$$\frac{d}{dk}A_{ij}(k)=\mathrm i(t_j-t_i)A_{ij}(k)=\mathrm i\,\bigl(A(k)T-TA(k)\bigr)_{ij},$$

because $T$ on the right multiplies column $j$ by $t_j$, and $T$ on the left multiplies row $i$ by $t_i$. At $k=0$ this gives $H'$ and $S'$. The Peierls part therefore needs only $H$, $S$ and the centres.

For independent electrons in a finite basis, the formula at the top shows what an optical matrix element loses when only the Peierls part is kept: the term with $d$. For a single atom with all orbitals centred on the nucleus, $T$ commutes with $H$ and $S$, the Peierls part vanishes, and this term is the whole velocity element.

## The statement in Lean

`velocity_element_split` is the formula above. Its objects read as follows.

- `n` is the finite set of orbitals. The state labels appear only in the names `cm`, `cn`, `Em`, `En`.
- `element u A v` is $u^HAv$, with the complex conjugate on the left vector.
- `centres t` is $T$; the type `n → ℝ` of `t` makes the centres real.
- `peierls t A` is $\mathrm i(AT-TA)$, `position t S d` is $TS+d$, and `velocity H S X` is $V$.
- `hH` and `hS` say that $H$ and $S$ are Hermitian, and `hdet` that $S$ is invertible, as it is for linearly independent orbitals.
- `hm` and `hn` are the two eigenvalue equations.

The energies are real by assumption. For a positive definite overlap and nonzero vectors this would follow from Hermiticity, but the theorem does not ask for positive definiteness. Nor does it ask for normalised vectors, or for a $d$ that comes from actual orbitals: any complex matrix will do.

The orbitals and operators behind the matrices do not appear in the file, where $V$ is a definition. In an incomplete basis, $V$ is the commutator of the projected Hamiltonian and position, which can differ from the projection of the full velocity operator. Bloch states of an infinite crystal are not covered.

## Derivation

**The eigenvalue equation on both sides.** On the right, $Hc_n=E_nSc_n$. Taking the adjoint of $Hc_m=E_mSc_m$, with $H$ and $S$ Hermitian and $E_m$ real, gives $c_m^HH=E_mc_m^HS$.

**From velocity to position.** Insert both relations into $V$:

$$c_m^HVc_n=\mathrm i\,(E_m\,c_m^HSS^{-1}Xc_n-E_n\,c_m^HXS^{-1}Sc_n)=\mathrm i(E_m-E_n)\,c_m^HXc_n.$$

**The Peierls part.** The same relations give

$$c_m^HH'c_n=\mathrm i\,(E_m\,c_m^HSTc_n-E_n\,c_m^HTSc_n),$$

$$E_m\,c_m^HS'c_n=\mathrm i\,(E_m\,c_m^HSTc_n-E_m\,c_m^HTSc_n).$$

On subtraction the terms with $ST$ cancel:

$$c_m^H(H'-E_mS')c_n=\mathrm i(E_m-E_n)\,c_m^HTSc_n.$$

The energy in front of $S'$ is that of the left state because $T$ stands to the left of $S$ in $X$.

**The sum.** Adding $\mathrm i(E_m-E_n)\,c_m^Hd\,c_n$ turns $TS$ into $TS+d=X$, so the two parts together equal $\mathrm i(E_m-E_n)\,c_m^HXc_n$, which is the velocity element.

## An atom and a dimer

For the atom, take two orthonormal orbitals at the origin with energies 0 and 1, coupled by $d_{12}=d_{21}=1$. Since $T=0$, the Peierls part vanishes. The velocity element from the upper state on the right to the lower state on the left is $\mathrm i(0-1)\cdot1=-\mathrm i$, all of it from $d$.

The dimer has centres 0 and 1, on-site energies 0, hopping $-3$ and overlap $1/2$. The vectors $(1,1)$ and $(1,-1)$ solve the eigenvalue equation with energies $-2$ and $6$. With $d_{12}=1/4$ and $d_{21}=-1/4$, the position matrix is Hermitian although $d$ is not. For $E_m=-2$,

$$H'-E_mS'=\begin{pmatrix}0&-2\mathrm i\\2\mathrm i&0\end{pmatrix},$$

and its element between $(1,1)$ and $(1,-1)$ is $4\mathrm i$. The other part is $\mathrm i(-2-6)\cdot(-\tfrac12)=4\mathrm i$ as well.

These vectors have squared norms $c^HSc$ of 3 and 1. Between normalised states each part is therefore $4\mathrm i/\sqrt3$, and the velocity element is $8\mathrm i/\sqrt3$. Here $d$ connects orbitals on different atoms, so "intra-atomic" is only a name for the second part.

## The Lean file

```lean
import Mathlib

open Matrix

namespace VelocityElements

noncomputable section

variable {n : Type*} [Fintype n]

/-- The matrix element `u^H A v` between two coefficient vectors. -/
def element (u : n → ℂ) (A : Matrix n n ℂ) (v : n → ℂ) : ℂ :=
  star u ⬝ᵥ (A *ᵥ v)

/-- For Hermitian `H` and `S` and a real energy `E`, an eigenvector standing on the left
lets `H` be replaced by `E S`. -/
theorem element_left {H S : Matrix n n ℂ} (hH : H.IsHermitian) (hS : S.IsHermitian)
    {u : n → ℂ} {E : ℝ} (hu : H *ᵥ u = (E : ℂ) • (S *ᵥ u))
    (B : Matrix n n ℂ) (v : n → ℂ) :
    element u (H * B) v = E * element u (S * B) v := by
  -- the adjoint of the eigenvalue equation
  have bra := congrArg star hu
  rw [Matrix.star_mulVec, star_smul, Matrix.star_mulVec, hH.eq, hS.eq,
    Complex.star_def, Complex.conj_ofReal] at bra
  unfold element
  rw [← Matrix.mulVec_mulVec, Matrix.dotProduct_mulVec, bra, smul_dotProduct, smul_eq_mul,
    ← Matrix.dotProduct_mulVec, Matrix.mulVec_mulVec]

/-- An eigenvector standing on the right lets `H` be replaced by `E S`. -/
theorem element_right {H S : Matrix n n ℂ} {v : n → ℂ} {E : ℝ}
    (hv : H *ᵥ v = (E : ℂ) • (S *ᵥ v)) (B : Matrix n n ℂ) (u : n → ℂ) :
    element u (B * H) v = E * element u (B * S) v := by
  unfold element
  rw [← Matrix.mulVec_mulVec, hv, Matrix.mulVec_smul, dotProduct_smul, smul_eq_mul,
    Matrix.mulVec_mulVec]

variable [DecidableEq n]

/-- The diagonal matrix `T` of the orbital centres along one direction. -/
def centres (t : n → ℝ) : Matrix n n ℂ := Matrix.diagonal fun i => (t i : ℂ)

/-- The Peierls derivative `A' = i (A T - T A)` of a matrix `A`. -/
def peierls (t : n → ℝ) (A : Matrix n n ℂ) : Matrix n n ℂ :=
  Complex.I • (A * centres t - centres t * A)

/-- The position matrix `X = T S + d`: each orbital's centre times the overlap, plus the
matrix `d` of positions measured from that centre. -/
def position (t : n → ℝ) (S d : Matrix n n ℂ) : Matrix n n ℂ := centres t * S + d

/-- The velocity matrix `i (H S⁻¹ X - X S⁻¹ H)`, the commutator of Hamiltonian and position
in a non-orthogonal basis with invertible overlap `S`. -/
def velocity (H S X : Matrix n n ℂ) : Matrix n n ℂ :=
  Complex.I • (H * S⁻¹ * X - X * S⁻¹ * H)

/-- The matrix `A` with Peierls phases `exp (i k (t_j - t_i))` on its elements. -/
def withPhase (t : n → ℝ) (A : Matrix n n ℂ) (k : ℝ) : Matrix n n ℂ :=
  Matrix.of fun i j => A i j * Complex.exp (Complex.I * (k : ℂ) * ((t j : ℂ) - (t i : ℂ)))

/-- The derivative with respect to `k` of a matrix with Peierls phases is, element by element,
its Peierls derivative. -/
theorem hasDerivAt_withPhase (t : n → ℝ) (A : Matrix n n ℂ) (k : ℝ) (i j : n) :
    HasDerivAt (fun x : ℝ => withPhase t A x i j) (peierls t (withPhase t A k) i j) k := by
  have h0 : HasDerivAt (fun x : ℝ => (x : ℂ)) 1 k := by
    simpa using (hasDerivAt_id k).ofReal_comp
  have h1 : HasDerivAt (fun x : ℝ => Complex.I * (x : ℂ) * ((t j : ℂ) - (t i : ℂ)))
      (Complex.I * ((t j : ℂ) - (t i : ℂ))) k :=
    ((h0.const_mul Complex.I).mul_const _).congr_deriv (by ring)
  refine (h1.cexp.const_mul (A i j)).congr_deriv ?_
  simp only [peierls, centres, Matrix.smul_apply, Matrix.sub_apply, Matrix.mul_diagonal,
    Matrix.diagonal_mul, withPhase, Matrix.of_apply, smul_eq_mul]
  ring

/-- For Hermitian `H` and invertible Hermitian `S`, the velocity element between two
eigenvectors with real energies is `i (E_m - E_n)` times the position element. -/
theorem velocity_element {H S : Matrix n n ℂ} (hH : H.IsHermitian) (hS : S.IsHermitian)
    (hdet : IsUnit S.det) {cm cn : n → ℂ} {Em En : ℝ}
    (hm : H *ᵥ cm = (Em : ℂ) • (S *ᵥ cm)) (hn : H *ᵥ cn = (En : ℂ) • (S *ᵥ cn))
    (X : Matrix n n ℂ) :
    element cm (velocity H S X) cn = Complex.I * ((Em : ℂ) - En) * element cm X cn := by
  have h1 := element_left hH hS hm (S⁻¹ * X) cn
  have h2 := element_right hn (X * S⁻¹) cm
  -- the overlap cancels its inverse on either side of the position matrix
  rw [← mul_assoc, ← mul_assoc, Matrix.mul_nonsing_inv S hdet, one_mul] at h1
  rw [mul_assoc X S⁻¹ S, Matrix.nonsing_inv_mul S hdet, mul_one] at h2
  simp only [element] at h1 h2
  simp only [element, velocity, Matrix.smul_mulVec, Matrix.sub_mulVec, dotProduct_smul,
    dotProduct_sub, smul_eq_mul]
  linear_combination Complex.I * h1 - Complex.I * h2

/-- For Hermitian `H` and `S` and eigenvectors with real energies, `i (E_m - E_n)` times the
position element is the Peierls part `c_m^H (H' - E_m S') c_n` plus the intra-atomic part
`i (E_m - E_n) c_m^H d c_n`. -/
theorem position_element_split {H S : Matrix n n ℂ} (hH : H.IsHermitian)
    (hS : S.IsHermitian) {cm cn : n → ℂ} {Em En : ℝ}
    (hm : H *ᵥ cm = (Em : ℂ) • (S *ᵥ cm)) (hn : H *ᵥ cn = (En : ℂ) • (S *ᵥ cn))
    (t : n → ℝ) (d : Matrix n n ℂ) :
    Complex.I * ((Em : ℂ) - En) * element cm (position t S d) cn =
      element cm (peierls t H - (Em : ℂ) • peierls t S) cn +
        Complex.I * ((Em : ℂ) - En) * element cm d cn := by
  -- `H` acts to the left in `H T` and to the right in `T H`
  have h1 := element_left hH hS hm (centres t) cn
  have h2 := element_right hn (centres t) cm
  simp only [element] at h1 h2
  simp only [element, peierls, position, Matrix.smul_mulVec, Matrix.sub_mulVec,
    Matrix.add_mulVec, dotProduct_smul, dotProduct_sub, dotProduct_add, smul_eq_mul]
  linear_combination -Complex.I * h1 + Complex.I * h2

/-- For Hermitian `H` and invertible Hermitian `S`, the velocity element between eigenvectors
with real energies is the sum of the Peierls part and the intra-atomic part. -/
theorem velocity_element_split {H S : Matrix n n ℂ} (hH : H.IsHermitian)
    (hS : S.IsHermitian) (hdet : IsUnit S.det) {cm cn : n → ℂ} {Em En : ℝ}
    (hm : H *ᵥ cm = (Em : ℂ) • (S *ᵥ cm)) (hn : H *ᵥ cn = (En : ℂ) • (S *ᵥ cn))
    (t : n → ℝ) (d : Matrix n n ℂ) :
    element cm (velocity H S (position t S d)) cn =
      element cm (peierls t H - (Em : ℂ) • peierls t S) cn +
        Complex.I * ((Em : ℂ) - En) * element cm d cn := by
  rw [velocity_element hH hS hdet hm hn, position_element_split hH hS hm hn]

/-- Two orthonormal orbitals centred at the origin, with energies 0 and 1 and `d` coupling them with
strength 1: with the lower state on the left and the upper state on the right, the Peierls part is
zero and the velocity element is `-i`. -/
theorem atom_transition {H d : Matrix (Fin 2) (Fin 2) ℂ}
    (hH : H = !![0, 0; 0, 1]) (hd : d = !![0, 1; 1, 0]) :
    element ![1, 0] (peierls 0 H - (0 : ℂ) • peierls 0 1) ![0, 1] = 0 ∧
      element ![1, 0] (velocity H 1 (position 0 1 d)) ![0, 1] = -Complex.I := by
  subst hH hd
  constructor
  · simp [element, peierls, centres]
  · simp [element, velocity, position, centres, Matrix.mulVec, dotProduct,
      Fin.sum_univ_two]

/-- Hamiltonian of a dimer with hopping `-3` and on-site energy 0. -/
def dimerH : Matrix (Fin 2) (Fin 2) ℂ := !![0, -3; -3, 0]

/-- Overlap matrix of a dimer with overlap `1/2` between normalised orbitals. -/
def dimerS : Matrix (Fin 2) (Fin 2) ℂ := !![1, 1 / 2; 1 / 2, 1]

/-- Positions in the dimer measured from the centre of the left orbital of each pair. -/
def dimerD : Matrix (Fin 2) (Fin 2) ℂ := !![0, 1 / 4; -1 / 4, 0]

/-- The dimer with centres 0 and 1 has Hermitian `H`, `S` and `X`, invertible `S`, and eigenvectors
`(1, 1)` and `(1, -1)` with energies `-2` and `6`; the Peierls part and the intra-atomic part
between them, with `(1, 1)` on the left, are both `4 i`. -/
theorem dimer_witness :
    dimerH.IsHermitian ∧ dimerS.IsHermitian ∧ IsUnit dimerS.det ∧
      (position ![0, 1] dimerS dimerD).IsHermitian ∧
      dimerH *ᵥ ![1, 1] = ((-2 : ℝ) : ℂ) • (dimerS *ᵥ ![1, 1]) ∧
      dimerH *ᵥ ![1, -1] = ((6 : ℝ) : ℂ) • (dimerS *ᵥ ![1, -1]) ∧
      element ![1, 1] (peierls ![0, 1] dimerH - ((-2 : ℝ) : ℂ) • peierls ![0, 1] dimerS)
        ![1, -1] = 4 * Complex.I ∧
      Complex.I * (((-2 : ℝ) : ℂ) - ((6 : ℝ) : ℂ)) * element ![1, 1] dimerD ![1, -1] =
        4 * Complex.I := by
  refine ⟨Matrix.IsHermitian.ext fun i j => ?_, Matrix.IsHermitian.ext fun i j => ?_, ?_,
    Matrix.IsHermitian.ext fun i j => ?_, funext fun i => ?_, funext fun i => ?_, ?_, ?_⟩
  · fin_cases i <;> fin_cases j <;> norm_num [dimerH]
  · fin_cases i <;> fin_cases j <;> norm_num [dimerS]
  · rw [isUnit_iff_ne_zero]
    norm_num [dimerS, Matrix.det_fin_two]
  · fin_cases i <;> fin_cases j <;>
      norm_num [position, centres, dimerS, dimerD, Matrix.diagonal_mul]
  · fin_cases i <;> norm_num [dimerH, dimerS, Matrix.mulVec, dotProduct, Fin.sum_univ_two]
  · fin_cases i <;> norm_num [dimerH, dimerS, Matrix.mulVec, dotProduct, Fin.sum_univ_two]
  · apply Complex.ext <;>
      norm_num [element, peierls, centres, dimerH, dimerS, Matrix.mulVec, dotProduct,
        Fin.sum_univ_two, Matrix.diagonal_mul, Matrix.vecMul_diagonal]
  · apply Complex.ext <;>
      norm_num [element, dimerD, Matrix.mulVec, dotProduct, Fin.sum_univ_two]

end

end VelocityElements
```

```lean
#print axioms VelocityElements.hasDerivAt_withPhase
#print axioms VelocityElements.velocity_element_split
#print axioms VelocityElements.atom_transition
```

```
'VelocityElements.hasDerivAt_withPhase' depends on axioms: [propext, Classical.choice, Quot.sound]
'VelocityElements.velocity_element_split' depends on axioms: [propext, Classical.choice, Quot.sound]
'VelocityElements.atom_transition' depends on axioms: [propext, Classical.choice, Quot.sound]
```

## How the lemmas carry the derivation

`element_left` and `element_right` are the eigenvalue equation on the two sides, each with a spare matrix `B` next to $H$. In `element_left`, the line `congrArg star hu` takes the adjoint of the equation. The rewrite that follows uses `hH.eq` and `hS.eq` for Hermiticity and `Complex.conj_ofReal` for the real energy. `element_right` needs neither property.

`hasDerivAt_withPhase` is the phase derivative, proved for every $k$ and every matrix element. `h1` differentiates the exponent, `cexp` applies the chain rule to the exponential, and the closing `ring` identifies the result with the commutator.

`velocity_element` puts $B=S^{-1}X$ into the left lemma and $B=XS^{-1}$ into the right one. The two rewrites cancel $S$ against its inverse, the only place where `hdet` does any work. `linear_combination` then subtracts the two equations, each multiplied by $\mathrm i$. The matrix $X$ is arbitrary here.

`position_element_split` puts $B=T$ into both lemmas, which evaluates $HT$ and $TH$ between the states. After `simp only` has expanded the commutators and the position matrix, `linear_combination` performs the cancellation of the $ST$ terms. No inverse of $S$ occurs, so this identity for the position element holds without `hdet`.

`velocity_element_split` rewrites with these two theorems in turn, as in the last step of the derivation.

`atom_transition` computes both numbers for the atom directly from the definitions. `dimer_witness` checks the hypotheses of the main theorem on the dimer, along with the two values $4\mathrm i$. `fin_cases` runs through the matrix and vector entries, and `Complex.ext` compares real and imaginary parts separately.
